import Mathlib

/-!
# Gibbs–Thomson cutoff radius and the Givargizov plot for wire growth

A cylindrical III–V wire of radius Rw and length Lw lengthens at fixed radius, fed from supersaturated vapour through a catalyst particle. Omg is the crystal volume per III–V pair, gs the sidewall free energy per area, and d0 > 0 the chemical potential per pair of the vapour minus that of the bulk crystal. The wire holds N = π·Rw²·Lw/Omg pairs. The Gibbs energy is G = −N·d0 + 2π·Rw·Lw·gs plus a length-independent end term, represented here by the sample expression Rw³. The driving force Δμ is the free energy released per pair added by lengthening; it vanishes at the cutoff radius Rm = 2·Omg·gs/d0. For Δμ ≥ 0 the growth rate is assumed to be V = bs·(Δμ/kTs)², with kTs the thermal energy kT and bs a positive velocity independent of radius. The number lam is a positive scale factor.
-/

open Real

namespace GibbsThomsonCutoffRadiusAndThe

/-- For lengthening at fixed radius, with the end term of G taken as Rw³, the free energy released per added pair, −(dG/dLw)/(dN/dLw), equals d0 − 2·Omg·gs/Rw. -/
theorem gibbs_thomson_driving_force_for_lengthening (Rw Lw Omg gs d0 : ℝ) (hRw : 0 < Rw) (hLw : 0 < Lw) (hOmg : 0 < Omg) (hgs : 0 < gs)
    (hd0 : 0 < d0) (hne : deriv (fun Lw ↦ π * Rw ^ 2 * Lw / Omg) Lw ≠ 0) :
    (-deriv (fun Lw ↦ (-π) * Rw ^ 2 * Lw * d0 / Omg + 2 * π * Rw * Lw * gs + Rw ^ 3) Lw) / deriv (fun Lw ↦ π * Rw ^ 2 * Lw / Omg) Lw = d0 - 2 * Omg * gs / Rw := by
  have hder1 : HasDerivAt (fun Lw ↦ (-π) * Rw ^ 2 * Lw * d0 / Omg + 2 * π * Rw * Lw * gs + Rw ^ 3) _ Lw :=
    (((((hasDerivAt_id' _).const_mul ((-π) * Rw ^ 2)).mul_const d0).div_const Omg).fun_add (((hasDerivAt_id' _).const_mul (2 * π * Rw)).mul_const gs)).add_const (Rw ^ 3)
  have hder2 : HasDerivAt (fun Lw ↦ π * Rw ^ 2 * Lw / Omg) _ Lw :=
    ((hasDerivAt_id' _).const_mul (π * Rw ^ 2)).div_const Omg
  rw [hder1.deriv, hder2.deriv]
  field_simp
  ring

/-- For thickening at fixed length, the derivative of the sidewall energy with respect to the radius, divided by that of the number of pairs, equals Omg·gs/Rw. -/
theorem sidewall_cost_per_pair_for_thickening (Rw Lw Omg gs : ℝ) (hRw : 0 < Rw) (hLw : 0 < Lw) (hOmg : 0 < Omg) (hgs : 0 < gs)
    (hne : deriv (fun Rw ↦ π * Rw ^ 2 * Lw / Omg) Rw ≠ 0) :
    deriv (fun Rw ↦ 2 * π * Rw * Lw * gs) Rw / deriv (fun Rw ↦ π * Rw ^ 2 * Lw / Omg) Rw = Omg * gs / Rw := by
  have hder1 : HasDerivAt (fun Rw ↦ 2 * π * Rw * Lw * gs) _ Rw :=
    (((hasDerivAt_id' _).const_mul (2 * π)).mul_const Lw).mul_const gs
  have hder2 : HasDerivAt (fun Rw ↦ π * Rw ^ 2 * Lw / Omg) _ Rw :=
    ((((hasDerivAt_id' _).fun_pow 2).const_mul π).mul_const Lw).div_const Omg
  rw [hder1.deriv, hder2.deriv]
  field_simp
  ring

/-- The driving force d0 − 2·Omg·gs/Rw equals d0·(1 − Rm/Rw), with the cutoff radius Rm written out as 2·Omg·gs/d0. -/
theorem driving_force_in_terms_of_cutoff_radius (Rw Omg gs d0 : ℝ) (hRw : 0 < Rw) (hOmg : 0 < Omg) (hgs : 0 < gs) (hd0 : 0 < d0) :
    d0 * (1 - 2 * Omg * gs / d0 / Rw) = d0 - 2 * Omg * gs / Rw := by
  field_simp

/-- The Givargizov line, linear in 1/Rw with intercept √bs·d0/kTs and slope −√bs·2·Omg·gs/kTs, has as its square the rate expression bs·((d0 − 2·Omg·gs/Rw)/kTs)². -/
theorem givargizov_line_squared_eq_rate_expression (Rw Omg gs d0 kTs bs : ℝ) (hRw : 0 < Rw) (hOmg : 0 < Omg) (hgs : 0 < gs) (hd0 : 0 < d0)
    (hkTs : 0 < kTs) (hbs : 0 < bs) :
    (√bs * (d0 / kTs) - √bs * (2 * Omg * gs / kTs) / Rw) ^ 2 = bs * ((d0 - 2 * Omg * gs / Rw) / kTs) ^ 2 := by
  field_simp
  rw [Real.sq_sqrt (by positivity)]
  ring

/-- The growth rate relative to that of a thick wire, (1 − Rm/Rw)², has logarithmic derivative 1 with respect to ln Rw at Rw = 3·Rm. -/
theorem rate_sensitivity_eq_one_at_three_cutoff_radii (Rm : ℝ) (hRm : 0 < Rm) (hne : (1 - Rm / (3 * Rm)) ^ 2 ≠ 0) :
    3 * Rm * deriv (fun Rw ↦ (1 - Rm / Rw) ^ 2) (3 * Rm) / (1 - Rm / (3 * Rm)) ^ 2 = 1 := by
  have hder : HasDerivAt (fun Rw ↦ (1 - Rm / Rw) ^ 2) _ (3 * Rm) :=
    (((hasDerivAt_const _ Rm).fun_div (hasDerivAt_id' _) (by positivity)).const_sub 1).fun_pow 2
  rw [hder.deriv]
  field_simp
  ring

/-- Replacing bs, d0 and gs by bs/lam², lam·d0 and lam·gs leaves the rate expression bs·((d0 − 2·Omg·gs/Rw)/kTs)² unchanged at every radius. -/
theorem rate_expression_invariant_under_rescaling (Rw Omg gs d0 kTs bs lam : ℝ) (hRw : 0 < Rw) (hOmg : 0 < Omg) (hgs : 0 < gs)
    (hd0 : 0 < d0) (hkTs : 0 < kTs) (hbs : 0 < bs) (hlam : 0 < lam) :
    bs / lam ^ 2 * ((lam * d0 - 2 * Omg * lam * gs / Rw) / kTs) ^ 2 = bs * ((d0 - 2 * Omg * gs / Rw) / kTs) ^ 2 := by
  field_simp

end GibbsThomsonCutoffRadiusAndThe
